import Mathlib

/-!
# Sensitivities of hole mobilities inferred from drift and diffusion with electron drag

Dilute nondegenerate holes move in an n-type GaAs two-dimensional electron gas. Friction with the lattice and impurities, and with the electrons, is linear in velocity. A field E drives both carriers; in field-free hole diffusion the electrons stay at rest. The electron drift velocity is −yb·E, with yb the positive electron mobility. The hole drift velocity is yu·E, so yu is negative when holes move against the field. yM is eD/(kT), with D the hole diffusion coefficient, e the elementary charge and kT the thermal energy. From these follow Cf = e/(nξ), the hole mobility limited by electron friction alone, where n is the electron sheet density and nξ the friction force per relative velocity, and Af, the hole mobility limited by lattice and impurities alone. A relative sensitivity is a logarithmic derivative with the other two inputs held fixed.
-/

open Real

namespace SensitivitiesOfHoleMobilitiesInferredFrom

/-- The relative sensitivity of the electron-friction-limited hole mobility Cf to the electron mobility yb is 1. -/
theorem electron_friction_mobility_sensitivity_to_electron_mobility (yb yM yu Cf : ℝ) (hyb : 0 < yb) (hyM : 0 < yM) (hne : yM - yu ≠ 0) (hne1 : Cf ≠ 0)
    (eCf : Cf = yb * yM / (yM - yu)) :
    yb * deriv (fun yb ↦ yb * yM / (yM - yu)) yb / Cf = 1 := by
  subst eCf
  have hder : HasDerivAt (fun yb ↦ yb * yM / (yM - yu)) _ yb :=
    ((hasDerivAt_id' _).mul_const yM).div_const (yM - yu)
  rw [hder.deriv]
  field_simp

/-- The relative sensitivity of the electron-friction-limited hole mobility Cf to the diffusion quantity yM is −yu/(yM − yu). -/
theorem electron_friction_mobility_sensitivity_to_diffusion (yb yM yu Cf : ℝ) (hyb : 0 < yb) (hyM : 0 < yM) (hne : yM - yu ≠ 0) (hne1 : Cf ≠ 0)
    (eCf : Cf = yb * yM / (yM - yu)) :
    yM * deriv (fun yM ↦ yb * yM / (yM - yu)) yM / Cf = (-yu) / (yM - yu) := by
  subst eCf
  have hder : HasDerivAt (fun yM ↦ yb * yM / (yM - yu)) _ yM :=
    ((hasDerivAt_id' _).const_mul yb).fun_div ((hasDerivAt_id' _).sub_const yu) hne
  rw [hder.deriv]
  field_simp
  ring

/-- The relative sensitivity of the electron-friction-limited hole mobility Cf to the signed hole drift mobility yu is yu/(yM − yu). -/
theorem electron_friction_mobility_sensitivity_to_hole_drift (yb yM yu Cf : ℝ) (hyb : 0 < yb) (hyM : 0 < yM) (hne : yM - yu ≠ 0) (hne1 : Cf ≠ 0)
    (eCf : Cf = yb * yM / (yM - yu)) :
    yu * deriv (fun yu ↦ yb * yM / (yM - yu)) yu / Cf = yu / (yM - yu) := by
  subst eCf
  have hder : HasDerivAt (fun yu ↦ yb * yM / (yM - yu)) _ yu :=
    (hasDerivAt_const _ (yb * yM)).fun_div ((hasDerivAt_id' _).const_sub yM) hne
  rw [hder.deriv]
  field_simp
  ring

/-- The relative sensitivity of the lattice- and impurity-limited hole mobility Af to the electron mobility yb is −(yM − yu)/(yb + yu − yM). -/
theorem lattice_impurity_mobility_sensitivity_to_electron_mobility (yb yM yu Af : ℝ) (hyb : 0 < yb) (hyM : 0 < yM) (hne : yb + yu - yM ≠ 0) (hne1 : Af ≠ 0)
    (eAf : Af = yb * yM / (yb + yu - yM)) :
    yb * deriv (fun yb ↦ yb * yM / (yb + yu - yM)) yb / Af = (-(yM - yu)) / (yb + yu - yM) := by
  subst eAf
  have hder : HasDerivAt (fun yb ↦ yb * yM / (yb + yu - yM)) _ yb :=
    ((hasDerivAt_id' _).mul_const yM).fun_div (((hasDerivAt_id' _).add_const yu).sub_const yM) hne
  rw [hder.deriv]
  field_simp
  ring

/-- The relative sensitivity of the lattice- and impurity-limited hole mobility Af to the diffusion quantity yM is (yb + yu)/(yb + yu − yM). -/
theorem lattice_impurity_mobility_sensitivity_to_diffusion (yb yM yu Af : ℝ) (hyb : 0 < yb) (hyM : 0 < yM) (hne : yb + yu - yM ≠ 0) (hne1 : Af ≠ 0)
    (eAf : Af = yb * yM / (yb + yu - yM)) :
    yM * deriv (fun yM ↦ yb * yM / (yb + yu - yM)) yM / Af = (yb + yu) / (yb + yu - yM) := by
  subst eAf
  have hder : HasDerivAt (fun yM ↦ yb * yM / (yb + yu - yM)) _ yM :=
    ((hasDerivAt_id' _).const_mul yb).fun_div ((hasDerivAt_id' _).const_sub (yb + yu)) hne
  rw [hder.deriv]
  field_simp
  ring

/-- The relative sensitivity of the lattice- and impurity-limited hole mobility Af to the signed hole drift mobility yu is −yu/(yb + yu − yM). -/
theorem lattice_impurity_mobility_sensitivity_to_hole_drift (yb yM yu Af : ℝ) (hyb : 0 < yb) (hyM : 0 < yM) (hne : yb + yu - yM ≠ 0) (hne1 : Af ≠ 0)
    (eAf : Af = yb * yM / (yb + yu - yM)) :
    yu * deriv (fun yu ↦ yb * yM / (yb + yu - yM)) yu / Af = (-yu) / (yb + yu - yM) := by
  subst eAf
  have hder : HasDerivAt (fun yu ↦ yb * yM / (yb + yu - yM)) _ yu :=
    (hasDerivAt_const _ (yb * yM)).fun_div (((hasDerivAt_id' _).const_add yb).sub_const yM) hne
  rw [hder.deriv]
  field_simp
  ring

end SensitivitiesOfHoleMobilitiesInferredFrom
